import Mathlib

/-!
# A free-spinning polishing carrier: friction moment, spin-up and steady lag

A wafer of radius R on a motorless carrier is pressed on a pad rotating at angular velocity wps, its centre a distance e > R from the platen axis. Pressure P is uniform and the Coulomb friction coefficient μ constant. For wafer angular velocity ω and polar coordinates r, th about the wafer centre (th = 0 pointing away from the platen axis), put q = (wps − ω)r/(wps·e). Then Dq is the sliding speed divided by wps·e, and uq the friction moment per area about the centre divided by μPr. To first order in the mismatch, the pad torque is Gs·(wps − ω), where Gs = Tss/wps and Tss = μPπR⁴/(4e). Carrier and wafer have moment of inertia Js and bearing drag torque T0s + bs·ω. In this linear model, w is their initial angular velocity, wt that at time t, and winf the steady one.
-/

open Real

namespace AFreeSpinningPolishingCarrierFriction

/-- For q > 0 and nonzero sliding speed, reversing the speed mismatch (q → −q) and moving to the diametrically opposite point of the wafer (th → th + π) reverses the sign of the scaled friction moment uq. -/
theorem friction_moment_odd_under_mismatch_reversal_and_half_turn (q th Dq uq : ℝ) (hq : 0 < q) (hne : Dq ≠ 0)
    (hne1 : √(1 - 2 * q * cos (th + π) + q ^ 2) ≠ 0)
    (eDq : Dq = √(1 + 2 * q * cos th + q ^ 2)) (euq : uq = (cos th + q) / Dq) :
    (cos (th + π) - q) / √(1 - 2 * q * cos (th + π) + q ^ 2) = -uq := by
  subst euq eDq
  simp
  ring

/-- The angular velocity wt = winf + (w − winf)·exp(−t(Gs + bs)/Js), with winf = (Gs·wps − T0s)/(Gs + bs), satisfies the carrier's equation of motion with the linear pad torque: Js·d(wt)/dt = Gs·(wps − wt) − T0s − bs·wt. -/
theorem exponential_relaxation_solves_linear_carrier_equation (w wps t Gs bs T0s Js winf wt : ℝ) (hw : 0 < w) (hwps : 0 < wps) (ht : 0 < t)
    (hGs : 0 < Gs) (hbs : 0 < bs) (hT0s : 0 < T0s) (hJs : 0 < Js)
    (ewinf : winf = (Gs * wps - T0s) / (Gs + bs))
    (ewt : wt = winf + (w - winf) * exp ((-t) * (Gs + bs) / Js)) :
    Js * deriv (fun t ↦ (Gs * wps - T0s) / (Gs + bs) + (w - (Gs * wps - T0s) / (Gs + bs)) * exp ((-t) * (Gs + bs) / Js)) t = Gs * (wps - wt) - T0s - bs * wt := by
  subst ewt ewinf
  have hder : HasDerivAt (fun t ↦ (Gs * wps - T0s) / (Gs + bs) + (w - (Gs * wps - T0s) / (Gs + bs)) * exp ((-t) * (Gs + bs) / Js)) _ t :=
    ((((hasDerivAt_id' _).fun_neg.mul_const (Gs + bs)).div_const Js).exp.const_mul (w - (Gs * wps - T0s) / (Gs + bs))).const_add ((Gs * wps - T0s) / (Gs + bs))
  rw [hder.deriv]
  field_simp
  ring

/-- In the linear model, the steady fractional lag of the carrier behind the platen, 1 − winf/wps, equals (T0s + bs·wps)/(Gs·wps + bs·wps). -/
theorem steady_fractional_lag_in_linear_model (wps Gs bs T0s winf : ℝ) (hwps : 0 < wps) (hGs : 0 < Gs) (hbs : 0 < bs) (hT0s : 0 < T0s)
    (ewinf : winf = (Gs * wps - T0s) / (Gs + bs)) :
    1 - winf / wps = (T0s + bs * wps) / (Gs * wps + bs * wps) := by
  subst ewinf
  field_simp
  ring

/-- At fixed torque scale Tss and bearing constants T0s and bs, the derivative of the linear model's steady lag (T0s + bs·wps)/(Tss + bs·wps) with respect to the platen speed wps is bs·(Tss − T0s)/(Tss + bs·wps)². -/
theorem derivative_of_steady_lag_with_respect_to_platen_speed (wps bs T0s Tss : ℝ) (hwps : 0 < wps) (hbs : 0 < bs) (hT0s : 0 < T0s) (hTss : 0 < Tss) :
    deriv (fun wps ↦ (T0s + bs * wps) / (Tss + bs * wps)) wps = bs * (Tss - T0s) / (Tss + bs * wps) ^ 2 := by
  have hder : HasDerivAt (fun wps ↦ (T0s + bs * wps) / (Tss + bs * wps)) _ wps :=
    (((hasDerivAt_id' _).const_mul bs).const_add T0s).fun_div (((hasDerivAt_id' _).const_mul bs).const_add Tss) (by positivity)
  rw [hder.deriv]
  ring

end AFreeSpinningPolishingCarrierFriction
